import Mathlib

/-!
# Vacancy capture by a spherical void competing with dislocations

A spherical void of radius Rv in an unbounded crystal absorbs dilute vacancies with diffusion coefficient Dv. Dislocations act as uniform sinks of strength k². Om is the atomic volume and r the distance from the void's centre. The void surface keeps the equilibrium vacancy site fraction ce; xs is the excess fraction far away. In quasi-steady capture the fraction obeys Laplace's equation, giving the profile ce + xs(1 − Rv/r).

For time-dependent diffusion at fixed radius and temperature, xs denotes the initially uniform excess. The current into the void at time t is then 4π·Dv·Rv·xs/Om times exp(−Dv·k²·t)[1 + Rv/√(π·Dv·t)]. The integral of this last factor over all t > 0, taken as given here, is 1/(Dv·k²) + Rv/(Dv·k).
-/

open Real

namespace VacancyCaptureByASphericalVoid

/-- For the profile ce + xs(1 − Rv/r), the inward vacancy current through a sphere of radius r, given by Fick's law as 4πr²(Dv/Om) times the radial gradient, equals 4π·Dv·Rv·xs/Om. It is independent of r and proportional to the void radius. -/
theorem quasi_steady_vacancy_current (r Dv Rv xs Om ce : ℝ) (hr : 0 < r) (hDv : 0 < Dv) (hRv : 0 < Rv) (hxs : 0 < xs)
    (hOm : 0 < Om) (hce : 0 < ce) :
    4 * π * r ^ 2 * (Dv / Om) * deriv (fun r ↦ ce + xs * (1 - Rv / r)) r = 4 * π * Dv * Rv * xs / Om := by
  have hder : HasDerivAt (fun r ↦ ce + xs * (1 - Rv / r)) _ r :=
    ((((hasDerivAt_const _ Rv).fun_div (hasDerivAt_id' _) (by positivity)).const_sub 1).const_mul xs).const_add ce
  rw [hder.deriv]
  field_simp
  ring

/-- The expression for the total number of vacancies captured at fixed radius, 4π·Dv·Rv·xs/Om times 1/(Dv·k²) + Rv/(Dv·k), simplifies to 4π·Rv·xs/(Om·k²) times (1 + k·Rv). The diffusion coefficient cancels. -/
theorem total_capture_expression_independent_of_diffusion_coefficient (Dv k Rv xs Om : ℝ) (hDv : 0 < Dv) (hk : 0 < k) (hRv : 0 < Rv) (hxs : 0 < xs)
    (hOm : 0 < Om) :
    4 * π * Dv * Rv * xs / Om * (1 / (Dv * k ^ 2) + Rv / (Dv * k)) = 4 * π * Rv * xs / (Om * k ^ 2) * (1 + k * Rv) := by
  field_simp

end VacancyCaptureByASphericalVoid
